import Mathlib

/-!
# GaAs growth from triethylgallium: surface kinetics, film transport and depletion

Dilute triethylgallium diffuses across a stagnant film (transfer coefficient hs = diffusivity/thickness) and reacts irreversibly at the surface (first-order rate constant ks), growing GaAs. The gas is steady, isothermal and ideal, without gas-phase reaction. Kser or Ks is the overall coefficient, flux per reactant density outside the film; Da = ks/hs.

With reference values T₀, p₀ and activation energy E: Ts = T/T₀, ps = p/p₀, Es = E/(k_BT₀). At fixed film thickness and mole fraction, inlet density scales as ps/Ts, the transfer coefficient is hsym = h0s·Ts^(3/2)/ps, and the rate constant ksym = k0s·exp(Es(1 − 1/Ts)). Gsym and Gtsym are the growth rate and its transport limit, divided by crystal volume per gallium atom and reference inlet density.

Along the reactor, ci is the inlet density, cz the density at distance z, qs the volume flow per width, and n = L·Ks/qs for substrate length L.
-/

open Real

namespace GaasGrowthFromTriethylgalliumSurfaceKinetics

/-- For the overall coefficient Kser = ks·hs/(ks + hs), the resistance 1/Kser is the sum of the surface resistance 1/ks and the film resistance 1/hs. -/
theorem resistances_add_in_series (ks hs Kser : ℝ) (hks : 0 < ks) (hhs : 0 < hs) (eKser : Kser = ks * hs / (ks + hs)) :
    1 / Kser = 1 / ks + 1 / hs := by
  subst eKser
  field_simp
  ring

/-- The surface rate constant is 1 + Da times the overall coefficient, where Da = ks/hs is the Damköhler number. -/
theorem kinetic_to_overall_ratio_eq_one_add_damkohler (ks hs Kser : ℝ) (hks : 0 < ks) (hhs : 0 < hs) (eKser : Kser = ks * hs / (ks + hs)) :
    ks / Kser = 1 + ks / hs := by
  subst eKser
  field_simp
  ring

/-- The transfer coefficient is 1 + 1/Da times the overall coefficient. -/
theorem transport_to_overall_ratio_eq_one_add_inverse_damkohler (ks hs Kser : ℝ) (hks : 0 < ks) (hhs : 0 < hs) (eKser : Kser = ks * hs / (ks + hs)) :
    hs / Kser = 1 + hs / ks := by
  subst eKser
  field_simp

/-- When the surface rate constant equals the transfer coefficient, the overall coefficient is half their common value. -/
theorem overall_coefficient_is_half_at_crossover (hs : ℝ) (hhs : 0 < hs) :
    1 * hs * hs / (1 * hs + hs) / hs = 1 / 2 := by
  field_simp
  ring

/-- At fixed hs, the logarithmic derivative of the overall coefficient with respect to the surface rate constant, d ln Kser/d ln ks, is 1/(1 + Da). -/
theorem log_sensitivity_to_surface_rate_constant (ks hs : ℝ) (hks : 0 < ks) (hhs : 0 < hs) :
    ks * deriv (fun ks ↦ log (ks * hs / (ks + hs))) ks = 1 / (1 + ks / hs) := by
  have hder : HasDerivAt (fun ks ↦ log (ks * hs / (ks + hs))) _ ks :=
    (((hasDerivAt_id' _).mul_const hs).fun_div ((hasDerivAt_id' _).add_const hs) (by positivity)).log (by positivity)
  rw [hder.deriv]
  field_simp
  ring

/-- At fixed ks, the logarithmic derivative of the overall coefficient with respect to the transfer coefficient, d ln Kser/d ln hs, is Da/(1 + Da). -/
theorem log_sensitivity_to_transfer_coefficient (ks hs : ℝ) (hks : 0 < ks) (hhs : 0 < hs) :
    hs * deriv (fun hs ↦ log (ks * hs / (ks + hs))) hs = ks / hs / (1 + ks / hs) := by
  have hder : HasDerivAt (fun hs ↦ log (ks * hs / (ks + hs))) _ hs :=
    (((hasDerivAt_id' _).const_mul ks).fun_div ((hasDerivAt_id' _).const_add ks) (by positivity)).log (by positivity)
  rw [hder.deriv]
  field_simp
  ring

/-- At Da = 1, the expression Ts/2 + (Es − 3Ts/2)/(1 + Da) for the apparent activation energy in units of k_BT₀ reduces to Es/2 − Ts/4. -/
theorem apparent_activation_energy_expression_at_crossover (Ts Es : ℝ) (hTs : 0 < Ts) (hEs : 0 < Es) :
    Ts / 2 + (Es - 3 * Ts / 2) / (1 + 1) = Es / 2 - Ts / 4 := by
  ring

/-- At fixed temperature, mole fraction and film thickness, the transport-limited growth rate (ps/Ts)·(h0s·Ts^(3/2)/ps) has zero derivative with respect to pressure. -/
theorem transport_limited_rate_independent_of_pressure (Ts h0s ps : ℝ) (hTs : 0 < Ts) (hh0s : 0 < h0s) (hps : 0 < ps) :
    deriv (fun ps ↦ ps / Ts * (h0s * (√Ts) ^ 3 / ps)) ps = 0 := by
  have hder : HasDerivAt (fun ps ↦ ps / Ts * (h0s * (√Ts) ^ 3 / ps)) _ ps :=
    ((hasDerivAt_id' _).div_const Ts).fun_mul ((hasDerivAt_const _ (h0s * (√Ts) ^ 3)).fun_div (hasDerivAt_id' _) (by positivity))
  rw [hder.deriv]
  field_simp
  ring

/-- The growth rate given by the series law equals its transport limit times ps/(ps + p*), where p* = h0s·Ts^(3/2)/ksym is the crossover pressure in units of p₀. -/
theorem growth_rate_saturation_form_in_pressure (Ts Es k0s h0s ps hsym ksym Gsym Gtsym : ℝ) (hTs : 0 < Ts) (hEs : 0 < Es)
    (hk0s : 0 < k0s) (hh0s : 0 < h0s) (hps : 0 < ps) (ehsym : hsym = h0s * (√Ts) ^ 3 / ps)
    (eksym : ksym = k0s * exp (Es * (1 - 1 / Ts)))
    (eGsym : Gsym = ps / Ts * ksym * hsym / (ksym + hsym)) (eGtsym : Gtsym = ps / Ts * hsym) :
    Gsym = Gtsym * ps / (ps + h0s * (√Ts) ^ 3 / ksym) := by
  subst eGtsym eGsym eksym ehsym
  field_simp

/-- The density profile cz = ci·exp(−z·Ks/qs) satisfies the balance qs·dcz/dz = −Ks·cz along the reactor. -/
theorem exponential_profile_satisfies_depletion_balance (ci z qs Ks cz : ℝ) (hci : 0 < ci) (hz : 0 < z) (hqs : 0 < qs) (hKs : 0 < Ks)
    (ecz : cz = ci * exp ((-z) * Ks / qs)) :
    qs * deriv (fun z ↦ ci * exp ((-z) * Ks / qs)) z = (-Ks) * cz := by
  subst ecz
  have hder : HasDerivAt (fun z ↦ ci * exp ((-z) * Ks / qs)) _ z :=
    (((hasDerivAt_id' _).fun_neg.mul_const Ks).div_const qs).exp.const_mul ci
  rw [hder.deriv]
  field_simp

/-- For a substrate of length L = n·qs/Ks, the supply-limited mean flux ci·qs/L equals the undepleted flux ci·Ks divided by n. -/
theorem supply_limited_flux_eq_inlet_flux_div_n (ci qs Ks n : ℝ) (hci : 0 < ci) (hqs : 0 < qs) (hKs : 0 < Ks) (hn : 0 < n) :
    ci * qs / (n * qs / Ks) = ci * Ks / n := by
  field_simp

/-- When the substrate length L equals the depletion length qs/Ks, the supply-limited mean flux ci·qs/L equals the undepleted flux ci·Ks. -/
theorem supply_limited_flux_eq_inlet_flux_at_depletion_length (ci qs Ks : ℝ) (hci : 0 < ci) (hqs : 0 < qs) (hKs : 0 < Ks) :
    ci * qs / (qs / Ks) = ci * Ks := by
  field_simp

end GaasGrowthFromTriethylgalliumSurfaceKinetics
